import Mathlib

/-!
# Explicit solutions of the linearised BGK equation for plane Poiseuille flow

A weak pressure gradient drives a steady flow of monatomic ideal gas along x between parallel plates a distance h apart, at uniform temperature. With collision frequency ν and most probable speed v₀, the linearised Bhatnagar–Gross–Krook (BGK) equation reduces to

w ∂ψ/∂Y + d ψ = d U + 1/2.

Here Y = y/h is the position across the gap, w = v_y/v₀ the transverse molecular velocity, and d = νh/v₀ the rarefaction parameter. ψ is the reduced perturbation of the velocity distribution, and U the mean flow velocity in units of ξv₀, where ξ = −(h/p) dp/dx and p is the pressure.

In the theorems U is a prescribed parabola: Up, with wall value C, or Ut, with wall value 1/(2√2). psip is the ψ paired with Up, and fp is the ψ paired with Ut at w = 1/√2. Derivatives are with respect to Y.
-/

open Real

namespace ExplicitSolutionsOfTheLinearisedBgk

/-- For positive d, Y and C, take the parabolic velocity profile Up = d·Y(1 − Y)/2 + C. The perturbation psip = Up + 1/(2d) − w(1/2 − Y) − w²/d then satisfies w ∂psip/∂Y + d·psip = d·Up + 1/2 at every transverse velocity w. -/
theorem parabolic_profile_solves_reduced_bgk_equation (d Y C w Up psip : ℝ) (hd : 0 < d) (hY : 0 < Y) (hC : 0 < C)
    (eUp : Up = d * Y * (1 - Y) / 2 + C)
    (epsip : psip = Up + 1 / (2 * d) - w * (1 / 2 - Y) - w ^ 2 / d) :
    w * deriv (fun Y ↦ d * Y * (1 - Y) / 2 + C + 1 / (2 * d) - w * (1 / 2 - Y) - w ^ 2 / d) Y + d * psip = d * Up + 1 / 2 := by
  subst epsip eUp
  have hder : HasDerivAt (fun Y ↦ d * Y * (1 - Y) / 2 + C + 1 / (2 * d) - w * (1 / 2 - Y) - w ^ 2 / d) _ Y :=
    (((((((hasDerivAt_id' _).const_mul d).fun_mul ((hasDerivAt_id' _).const_sub 1)).div_const 2).add_const C).add_const (1 / (2 * d))).fun_sub (((hasDerivAt_id' _).const_sub (1 / 2)).const_mul w)).sub_const (w ^ 2 / d)
  rw [hder.deriv]
  field_simp
  ring

/-- For positive d and Y, take the parabolic velocity profile Ut = d·Y(1 − Y)/2 + 1/(2√2). The perturbation fp = Ut − (1/2 − Y)/√2 then satisfies the reduced BGK equation at transverse velocity 1/√2, namely (1/√2) ∂fp/∂Y + d·fp = d·Ut + 1/2. -/
theorem parabolic_profile_solves_reduced_bgk_equation_at_velocity_inv_sqrt_two (d Y Ut fp : ℝ) (hd : 0 < d) (hY : 0 < Y) (eUt : Ut = d * Y * (1 - Y) / 2 + 1 / (2 * √2))
    (efp : fp = Ut - (1 / 2 - Y) / √2) :
    deriv (fun Y ↦ d * Y * (1 - Y) / 2 + 1 / (2 * √2) - (1 / 2 - Y) / √2) Y / √2 + d * fp = d * Ut + 1 / 2 := by
  subst efp eUt
  have hder : HasDerivAt (fun Y ↦ d * Y * (1 - Y) / 2 + 1 / (2 * √2) - (1 / 2 - Y) / √2) _ Y :=
    (((((hasDerivAt_id' _).const_mul d).fun_mul ((hasDerivAt_id' _).const_sub 1)).div_const 2).add_const (1 / (2 * √2))).fun_sub (((hasDerivAt_id' _).const_sub (1 / 2)).div_const (√2))
  rw [hder.deriv]
  grind

end ExplicitSolutionsOfTheLinearisedBgk
